import Mathlib

/-!
# Cusp rainbow in atom–molecule scattering: the eikonal phase and the sensitivity of the quartic coefficient

An atom scatters off a frozen homonuclear molecule (speed v, reduced mass μ). The potential integrated along straight paths is modelled as W = W₀−Gy+Ay²/2−Bx²y−Dx⁴, producing a cusp rainbow. The eikonal phase is Φ/(ħv), where Φ = −W−τ_x·x−τ_y·y and τ is μv² times the deflection angle.

In the first theorem, (x,y) is the impact parameter, a=A, b=B, d=D and u=τ_y−G.

In the others, x and y are μv² times the angular fringe widths across and along the symmetry axis, u is the peak differential cross section divided by (μv²)², and p is ħv, all geometrically averaged over the speeds. In the Pearcey intensity pattern, d is the main maximum's height, b its distance to the next axial minimum, and a the distance between its flanking minima. The inversion formulas, for A,C > 0, are taken as given: C=x⁴/(a⁴p³), B=bd/(2πuy), A=a²dp/(2πux²), Rs=B²/(2A), D=C−Rs.
-/

open Real

namespace CuspRainbowInAtomMoleculeScattering

/-- For positive values of all variables, completing the square in y rewrites the part −Ay²/2 + Bx²y + Dx⁴ − uy of Φ as −(A/2)(y − (Bx² − u)/A)² + (D + B²/(2A))x⁴ − Bux²/A + u²/(2A). -/
theorem eikonal_phase_complete_square (x y u a b d : ℝ) (hx : 0 < x) (hy : 0 < y) (hu : 0 < u) (ha : 0 < a) (hb : 0 < b)
    (hd : 0 < d) :
    (-a) * y ^ 2 / 2 + b * x ^ 2 * y + d * x ^ 4 - u * y = (-a) / 2 * (y - (b * x ^ 2 - u) / a) ^ 2 + (d + b ^ 2 / (2 * a)) * x ^ 4 - b * u * x ^ 2 / a + u ^ 2 / (2 * a) := by
  field_simp
  ring

/-- The reduced fringe width y along the symmetry axis, times the derivative of the inferred coefficient D = C − Rs with respect to y, equals 2Rs. All inputs are positive, and those other than y are held fixed. -/
theorem quartic_coefficient_sensitivity_to_parallel_width (p x y u a b d Rs : ℝ) (hp : 0 < p) (hx : 0 < x) (hy : 0 < y) (hu : 0 < u) (ha : 0 < a)
    (hb : 0 < b) (hd : 0 < d)
    (eRs : Rs = (b * d / (2 * π * u * y)) ^ 2 / (2 * a ^ 2 * d * p / (2 * π * u * x ^ 2))) :
    y * deriv (fun y ↦ x ^ 4 / (a ^ 4 * p ^ 3) - (b * d / (2 * π * u * y)) ^ 2 / (2 * a ^ 2 * d * p / (2 * π * u * x ^ 2))) y = 2 * Rs := by
  subst eRs
  have hder : HasDerivAt (fun y ↦ x ^ 4 / (a ^ 4 * p ^ 3) - (b * d / (2 * π * u * y)) ^ 2 / (2 * a ^ 2 * d * p / (2 * π * u * x ^ 2))) _ y :=
    ((((hasDerivAt_const _ (b * d)).fun_div ((hasDerivAt_id' _).const_mul (2 * π * u)) (by positivity)).fun_pow 2).div_const (2 * a ^ 2 * d * p / (2 * π * u * x ^ 2))).const_sub (x ^ 4 / (a ^ 4 * p ^ 3))
  rw [hder.deriv]
  grind

/-- The reduced peak cross section u, times the derivative of the inferred coefficient D = C − Rs with respect to u, equals Rs. All inputs are positive, and those other than u are held fixed. -/
theorem quartic_coefficient_sensitivity_to_peak_cross_section (p x y u a b d Rs : ℝ) (hp : 0 < p) (hx : 0 < x) (hy : 0 < y) (hu : 0 < u) (ha : 0 < a)
    (hb : 0 < b) (hd : 0 < d)
    (eRs : Rs = (b * d / (2 * π * u * y)) ^ 2 / (2 * a ^ 2 * d * p / (2 * π * u * x ^ 2))) :
    u * deriv (fun u ↦ x ^ 4 / (a ^ 4 * p ^ 3) - (b * d / (2 * π * u * y)) ^ 2 / (2 * a ^ 2 * d * p / (2 * π * u * x ^ 2))) u = Rs := by
  subst eRs
  have hder : HasDerivAt (fun u ↦ x ^ 4 / (a ^ 4 * p ^ 3) - (b * d / (2 * π * u * y)) ^ 2 / (2 * a ^ 2 * d * p / (2 * π * u * x ^ 2))) _ u :=
    ((((hasDerivAt_const _ (b * d)).fun_div (((hasDerivAt_id' _).const_mul (2 * π)).mul_const y) (by positivity)).fun_pow 2).fun_div ((hasDerivAt_const _ (2 * a ^ 2 * d * p)).fun_div (((hasDerivAt_id' _).const_mul (2 * π)).mul_const (x ^ 2)) (by positivity)) (by positivity)).const_sub (x ^ 4 / (a ^ 4 * p ^ 3))
  rw [hder.deriv]
  grind

end CuspRainbowInAtomMoleculeScattering
